import Mathlib

/-!
# Mean-field energy of the Lipkin–Meshkov–Glick model

N ≥ 2 two-level ions (Be⁺ in a Penning trap), with motion and decoherence neglected, have the Hamiltonian H = εJz − V(Jx² − Jy²), where J is the total spin, ε > 0 the splitting and V ≥ 0 the pair coupling. Both ch and cb denote χ = (N−1)V/ε.

In the Hartree–Fock trial state all spins lie in the xz-plane at angle th from the −z axis; its energy is −(Nε/2)(cos th + (χ/2) sin² th).

In a general product state each ion has a unit Bloch vector. Here x, y and x2, y2 are the transverse components for two ions, whose interaction energy is −(V/2)(x·x2 − y·y2). The total energy is bounded below by ε/2 times the sum over ions of z − (χ/2)(1 − z²), where z is the ion's longitudinal Bloch component.
-/

open Real

namespace MeanFieldEnergyOfTheLipkin

/-- For χ > 0 and th > 0, the Hartree–Fock trial energy in units of Nε/2, −(cos th + (χ/2) sin² th), has derivative sin th · (1 − χ cos th) with respect to the tilt angle th. -/
theorem hartree_fock_energy_deriv_tilt_angle (ch th : ℝ) (hch : 0 < ch) (hth : 0 < th) :
    deriv (fun th ↦ -(cos th + ch / 2 * (sin th) ^ 2)) th = sin th * (1 - ch * cos th) := by
  have hder : HasDerivAt (fun th ↦ -(cos th + ch / 2 * (sin th) ^ 2)) _ th :=
    ((hasDerivAt_id' _).cos.fun_add (((hasDerivAt_id' _).sin.fun_pow 2).const_mul (ch / 2))).fun_neg
  rw [hder.deriv]
  ring

/-- The pair term x·x2 − y·y2 equals 1 minus the mean of 1 − x² − y² and 1 − x2² − y2², minus (x − x2)²/2 and (y + y2)²/2. For unit Bloch vectors the two averaged quantities are the squared z components of the two ions. -/
theorem pair_coupling_eq_one_sub_squares (x y x2 y2 : ℝ) :
    x * x2 - y * y2 = 1 - (1 - x ^ 2 - y ^ 2 + (1 - x2 ^ 2 - y2 ^ 2)) / 2 - (x - x2) ^ 2 / 2 - (y + y2) ^ 2 / 2 := by
  ring

/-- For χ > 0, the single-ion term z − (χ/2)(1 − z²) of the energy bound takes the value −(χ + 1/χ)/2 at z = −1/χ. -/
theorem single_ion_energy_bound_at_neg_inv_coupling (cb : ℝ) (hcb : 0 < cb) :
    (-1) / cb - cb / 2 * (1 - ((-1) / cb) ^ 2) = (-(cb + 1 / cb)) / 2 := by
  field_simp
  ring

end MeanFieldEnergyOfTheLipkin
